import Mathlib

/-!
# Joule heating of a metal line with heat loss: net power at the melting point and temperature rise in time

A metal line at uniform temperature lies on an insulator above a substrate held at T₀; θ is its temperature rise above T₀. Its heat capacity Cs is constant. It loses heat at the rate Gs·θ, with constant thermal conductance Gs, through a path that stores no heat. Its resistance is R₀(1 + As·θ), where As is the temperature coefficient of resistance at T₀. A constant current I is switched on at time t = 0, when θ = 0, and ps = I²R₀ is the initial Joule power. The energy balance is Cs·dθ/dt = N(θ), with net power N(θ) = ps·(1 + As·θ) − Gs·θ = ps + (As·ps − Gs)·θ. The symbol th is the melting temperature minus T₀. Cs, Gs, As, ps and th are all positive.
-/

open Real

namespace JouleHeatingOfAMetalLine

/-- The net power at the melting point, ps·(1 + As·th) − Gs·th, equals (1 + As·th) times the difference between the initial power ps and the threshold power Gs·th/(1 + As·th). -/
theorem net_power_at_melting_point_factorizes (Gs ps As th : ℝ) (hGs : 0 < Gs) (hps : 0 < ps) (hAs : 0 < As) (hth : 0 < th) :
    ps * (1 + As * th) - Gs * th = (1 + As * th) * (ps - Gs * th / (1 + As * th)) := by
  field_simp

/-- For k = As·ps − Gs ≠ 0, the temperature rise θ(t) = (ps/k)·(exp(k·t/Cs) − 1) satisfies the energy balance Cs·dθ/dt = ps + k·θ at every time t > 0. -/
theorem exponential_temperature_rise_satisfies_energy_balance (Cs Gs ps As t : ℝ) (hCs : 0 < Cs) (hGs : 0 < Gs) (hps : 0 < ps) (hAs : 0 < As)
    (ht : 0 < t) (hne : As * ps - Gs ≠ 0) :
    Cs * deriv (fun t ↦ ps / (As * ps - Gs) * (exp ((As * ps - Gs) * t / Cs) - 1)) t = ps + (As * ps - Gs) * ps / (As * ps - Gs) * (exp ((As * ps - Gs) * t / Cs) - 1) := by
  have hder : HasDerivAt (fun t ↦ ps / (As * ps - Gs) * (exp ((As * ps - Gs) * t / Cs) - 1)) _ t :=
    ((((hasDerivAt_id' _).const_mul (As * ps - Gs)).div_const Cs).exp.sub_const 1).const_mul (ps / (As * ps - Gs))
  rw [hder.deriv]
  grind

end JouleHeatingOfAMetalLine
